import Mathlib

/-!
# Gaussian barrier distribution of an Au/Nb:SrTiO₃ junction and its parabolic Richardson plot

An Au/Nb:SrTiO₃ junction is modelled as independent parallel patches carrying thermionic current, with Gaussian-distributed barrier heights. The Richardson constant A*, common to all patches, and the distribution are independent of temperature and voltage.

Here x is a patch's barrier height (an energy), p the mean barrier, w the standard deviation, and b = 1/(kT), with k Boltzmann's constant and T the temperature. Averaging exp(−b·x) over the Gaussian gives the saturation current density Jₛ = A*T²·exp(−b·p + b²w²/2). The Richardson plot of y = ln[Jₛ/(A₀T²)] against b is then the parabola y = aa − p·b + w²b²/2, where aa = ln(A*/A₀) and A₀ = 1 A cm⁻² K⁻².

Writing b = (9 + uu)·d defines the dimensionless coordinate uu, with d a positive inverse energy. For d = 1/(6k·300 K), the temperatures 300, 225, 180 and 150 K lie at uu = −3, −1, 1, 3.
-/

open Real

namespace GaussianBarrierDistributionOfAnAu

/-- For positive p, w and b, the exponent of the Gaussian barrier distribution times the Boltzmann factor exp(−b·x) equals the barrier-independent term −b·p + b²w²/2 plus the exponent of a Gaussian with the same standard deviation w and mean p − b·w². -/
theorem complete_square_in_weighted_barrier_exponent (p w b x : ℝ) (hp : 0 < p) (hw : 0 < w) (hb : 0 < b) :
    (-(x - p) ^ 2) / (2 * w ^ 2) - b * x = (-b) * p + b ^ 2 * w ^ 2 / 2 - (x - p + b * w ^ 2) ^ 2 / (2 * w ^ 2) := by
  field_simp
  ring

/-- For positive p, w and d, the Richardson parabola at b = (9 + uu)·d equals c₀ + c₁·uu + c₂·(uu² − 5)/4, where c₁ = −d·(p − 9d·w²), c₂ = 2w²d² and c₀ = aa + 9c₁ − 19c₂. -/
theorem richardson_parabola_in_centred_coordinate (p w d uu aa : ℝ) (hp : 0 < p) (hw : 0 < w) (hd : 0 < d) :
    aa - p * (9 + uu) * d + w ^ 2 * ((9 + uu) * d) ^ 2 / 2 = aa + 9 * ((-d) * (p - 9 * d * w ^ 2)) - 19 * 2 * w ^ 2 * d ^ 2 - d * (p - 9 * d * w ^ 2) * uu + 2 * w ^ 2 * d ^ 2 * (uu ^ 2 - 5) / 4 := by
  ring

end GaussianBarrierDistributionOfAnAu
